import Mathlib

/-!
# Image attraction of an ion in front of a dielectric wall

A classical point ion of charge +e sits in vacuum at distance d from a flat, uniform, linear, isotropic dielectric wall of relative permittivity k. Its field is treated by electrostatics. A field point has height w above the surface (w < 0 inside the wall) and lateral distance r from the surface normal through the ion. The vacuum potential is taken as that of the ion plus an image charge −βe at w = −d, where β = (k − 1)/(k + 1), written bk in the last theorem. The potential inside the wall is taken as that of a charge 2e/(k + 1) at the ion's position. The two boundary conditions express potentials in units of e/(4πε₀). The force theorem sets e = ε₀ = 1, so the image potential at r = 0 is −β/(4π(w + d)). Derivatives are with respect to w.
-/

open Real

namespace ImageAttractionOfAnIonIn

/-- On the surface w = 0, at lateral distance r > 0, the vacuum potential of the ion and its image charge equals the potential inside the wall. -/
theorem potential_continuous_at_wall_surface (r d k : ℝ) (hr : 0 < r) (hd : 0 < d) (hk : 0 < k) (hne : √(r ^ 2 + (0 - d) ^ 2) ≠ 0)
    (hne1 : √(r ^ 2 + (0 + d) ^ 2) ≠ 0) :
    1 / √(r ^ 2 + (0 - d) ^ 2) - (k - 1) / (k + 1) / √(r ^ 2 + (0 + d) ^ 2) = 2 / (k + 1) / √(r ^ 2 + (0 - d) ^ 2) := by
  field_simp
  ring

/-- On the surface w = 0, at lateral distance r > 0, the normal derivative of the vacuum potential equals k times that of the potential inside the wall. This is the continuity of the normal electric displacement. -/
theorem normal_displacement_continuous_at_wall_surface (r d k : ℝ) (hr : 0 < r) (hd : 0 < d) (hk : 0 < k) (hne : √(r ^ 2 + (0 - d) ^ 2) ≠ 0)
    (hne1 : √(r ^ 2 + (0 + d) ^ 2) ≠ 0) :
    deriv (fun w ↦ 1 / √(r ^ 2 + (w - d) ^ 2) - (k - 1) / (k + 1) / √(r ^ 2 + (w + d) ^ 2)) 0 = k * deriv (fun w ↦ 2 / (k + 1) / √(r ^ 2 + (w - d) ^ 2)) 0 := by
  have hder1 : HasDerivAt (fun w ↦ 1 / √(r ^ 2 + (w - d) ^ 2) - (k - 1) / (k + 1) / √(r ^ 2 + (w + d) ^ 2)) _ 0 :=
    ((hasDerivAt_const _ 1).fun_div (((((hasDerivAt_id' _).sub_const d).fun_pow 2).const_add (r ^ 2)).sqrt (by positivity)) (by positivity)).fun_sub ((hasDerivAt_const _ ((k - 1) / (k + 1))).fun_div (((((hasDerivAt_id' _).add_const d).fun_pow 2).const_add (r ^ 2)).sqrt (by positivity)) (by positivity))
  have hder2 : HasDerivAt (fun w ↦ 2 / (k + 1) / √(r ^ 2 + (w - d) ^ 2)) _ 0 :=
    (hasDerivAt_const _ (2 / (k + 1))).fun_div (((((hasDerivAt_id' _).sub_const d).fun_pow 2).const_add (r ^ 2)).sqrt (by positivity)) (by positivity)
  rw [hder1.deriv, hder2.deriv]
  field_simp
  ring

/-- The normal force on the ion, minus the derivative of the image potential with respect to w at w = d with the image held fixed, equals −bk/(16πd²) in units with e = ε₀ = 1. -/
theorem image_force_on_ion_inverse_square (d k bk : ℝ) (hd : 0 < d) (hk : 0 < k) (ebk : bk = (k - 1) / (k + 1)) :
    -deriv (fun w ↦ (-((k - 1) / (k + 1))) / (4 * π * (w + d))) d = (-bk) / (16 * π * d ^ 2) := by
  subst ebk
  have hder : HasDerivAt (fun w ↦ (-((k - 1) / (k + 1))) / (4 * π * (w + d))) _ d :=
    (hasDerivAt_const _ (-((k - 1) / (k + 1)))).fun_div (((hasDerivAt_id' _).add_const d).const_mul (4 * π)) (by positivity)
  rw [hder.deriv]
  field_simp
  ring

end ImageAttractionOfAnIonIn
